import Mathlib

/-!
# Spin–rotation mixing of Ω in a diatomic molecule with spin 1/2

A rigid diatomic molecule, without nuclear spin, has electron spin S = 1/2 with axial projection Σ = ±1/2 and axial orbital projection Λ (Lam). Its total angular momentum has quantum number J (Jv) and axial projection Ω = Λ + Σ; xx denotes x = J + 1/2. Angular momenta are in units of ħ.

The zero-field Hamiltonian is AΛΣ + B(𝐉 − 𝐒)², with spin–orbit constant A and rotational constant B. In the basis Ω = Λ ∓ 1/2, the diagonal elements of (𝐉 − 𝐒)² are taken as J(J+1) + 3/4 − 2ΩΣ and the off-diagonal element as −q, with q² = J(J+1) − (Λ − 1/2)(Λ + 1/2).

A parity doublet's Stark coupling is proportional to the mean of Ω. For A = 0, 𝐍 = 𝐉 − 𝐒 has a sharp quantum number N, and the projection formula gives this mean as Λ[J(J+1) + N(N+1) − 3/4]/[2N(N+1)].
-/

open Real

namespace SpinRotationMixingOfInA

/-- For Ω = Λ − 1/2 and Σ = −1/2, the diagonal element J(J+1) + 3/4 − 2ΩΣ equals (J + 1/2)² + Λ. -/
theorem rotational_diagonal_element_lower_omega (Lam Jv : ℝ) (hLam : 0 < Lam) (hJv : 0 < Jv) :
    Jv * (Jv + 1) + 3 / 4 - 2 * (Lam - 1 / 2) * ((-1) / 2) = (Jv + 1 / 2) ^ 2 + Lam := by
  ring

/-- For Ω = Λ + 1/2 and Σ = +1/2, the diagonal element J(J+1) + 3/4 − 2ΩΣ equals (J + 1/2)² − Λ. -/
theorem rotational_diagonal_element_upper_omega (Lam Jv : ℝ) (hLam : 0 < Lam) (hJv : 0 < Jv) :
    Jv * (Jv + 1) + 3 / 4 - 2 * (Lam + 1 / 2) * (1 / 2) = (Jv + 1 / 2) ^ 2 - Lam := by
  ring

/-- The squared off-diagonal element q² = J(J+1) − (Λ − 1/2)(Λ + 1/2) equals (J + 1/2)² − Λ². -/
theorem rotational_off_diagonal_element_squared (Lam Jv : ℝ) (hLam : 0 < Lam) (hJv : 0 < Jv) :
    Jv * (Jv + 1) - (Lam - 1 / 2) * (Lam + 1 / 2) = (Jv + 1 / 2) ^ 2 - Lam ^ 2 := by
  ring

/-- For N = J + 1/2 = x, the projection formula for the mean of Ω reduces to Λ(x − 1/2)/x, that is ΛJ/(J + 1/2). -/
theorem mean_omega_for_n_eq_j_plus_half (Lam xx : ℝ) (hLam : 0 < Lam) (hxx : 0 < xx) :
    Lam * ((xx - 1 / 2) * (xx + 1 / 2) + xx * (xx + 1) - 3 / 4) / (2 * xx * (xx + 1)) = Lam * (xx - 1 / 2) / xx := by
  field_simp
  ring

/-- For N = J − 1/2 = x − 1 with N(N+1) ≠ 0, the projection formula for the mean of Ω reduces to Λ(x + 1/2)/x, that is Λ(J + 1)/(J + 1/2). -/
theorem mean_omega_for_n_eq_j_minus_half (Lam xx : ℝ) (hLam : 0 < Lam) (hxx : 0 < xx) (hne : 2 * xx * (xx - 1) ≠ 0) :
    Lam * ((xx - 1 / 2) * (xx + 1 / 2) + xx * (xx - 1) - 3 / 4) / (2 * xx * (xx - 1)) = Lam * (xx + 1 / 2) / xx := by
  grind

end SpinRotationMixingOfInA
